import Mathlib

/-!
# Elastic energy and common in-plane lattice parameter of a coherent cubic multilayer

Flat, coherent cubic (001) layers share the in-plane periods ax, ay and are linearly elastic, with uniform strains and no shear. For one layer, C11, C12 are the elastic constants, a1 the relaxed lattice parameter, e1, e2 the in-plane strains, e3 the normal strain, and Mb = C11+C12−2·C12²/C11 the biaxial modulus. Its elastic energy per relaxed volume is w = C11·(e1²+e2²+e3²)/2 + C12·(e1·e2+e2·e3+e3·e1). Then wm is w at e3 = −C12·(e1+e2)/C11, and wr is wm at e1 = ax/a1−1, e2 = ay/a1−1.

For three layers with common in-plane lattice parameter x, M1, M2, M3 are the biaxial moduli, h1, h2, h3 the relaxed thicknesses and a1, a2, a3 the relaxed lattice parameters. U3 is the elastic energy per in-plane unit cell, each layer having relaxed volume aᵢ²hᵢ. With kᵢ = Mᵢhᵢ, K3 = Σkᵢ, p3 = Σkᵢaᵢ/K3, and pairs sums kᵢkⱼ(aᵢ−aⱼ)² over i&lt;j. Lengths and elastic constants are taken positive.
-/

open Real

namespace ElasticEnergyAndCommonInPlane

/-- The biaxial modulus of a cubic layer factorises as (C11 − C12)(C11 + 2·C12)/C11. -/
theorem biaxial_modulus_factorization (C11 C12 Mb : ℝ) (hC11 : 0 < C11) (hC12 : 0 < C12)
    (eMb : Mb = C11 + C12 - 2 * C12 ^ 2 / C11) :
    Mb = (C11 - C12) * (C11 + 2 * C12) / C11 := by
  subst eMb
  field_simp
  ring

/-- For positive strains e1, e2, e3, the derivative of the elastic energy density with respect to the normal strain e3 is C11·e3 + C12·(e1 + e2). -/
theorem energy_density_deriv_normal_strain (C11 C12 e1 e2 e3 : ℝ) (hC11 : 0 < C11) (hC12 : 0 < C12) (he1 : 0 < e1) (he2 : 0 < e2)
    (he3 : 0 < e3) :
    deriv (fun e3 ↦ C11 * (e1 ^ 2 + e2 ^ 2 + e3 ^ 2) / 2 + C12 * (e1 * e2 + e2 * e3 + e3 * e1)) e3 = C11 * e3 + C12 * (e1 + e2) := by
  have hder : HasDerivAt (fun e3 ↦ C11 * (e1 ^ 2 + e2 ^ 2 + e3 ^ 2) / 2 + C12 * (e1 * e2 + e2 * e3 + e3 * e1)) _ e3 :=
    (((((hasDerivAt_id' _).fun_pow 2).const_add (e1 ^ 2 + e2 ^ 2)).const_mul C11).div_const 2).fun_add (((((hasDerivAt_id' _).const_mul e2).const_add (e1 * e2)).fun_add ((hasDerivAt_id' _).mul_const e1)).const_mul C12)
  rw [hder.deriv]
  ring

/-- For positive in-plane strains and the normal strain −C12·(e1 + e2)/C11, the energy density is Mb·s² + (C11 − C12)·d², where s = (e1 + e2)/2 and d = (e1 − e2)/2. -/
theorem energy_density_in_mean_and_half_difference_of_strains (C11 C12 e1 e2 Mb wm : ℝ) (hC11 : 0 < C11) (hC12 : 0 < C12) (he1 : 0 < e1) (he2 : 0 < e2)
    (eMb : Mb = C11 + C12 - 2 * C12 ^ 2 / C11)
    (ewm : wm = C11 * (e1 ^ 2 + e2 ^ 2 + ((-C12) * (e1 + e2) / C11) ^ 2) / 2 + C12 * (e1 * e2 + e2 * ((-C12) * (e1 + e2) / C11) + (-C12) * (e1 + e2) / C11 * e1)) :
    wm = Mb * ((e1 + e2) / 2) ^ 2 + (C11 - C12) * ((e1 - e2) / 2) ^ 2 := by
  subst ewm eMb
  field_simp
  ring

/-- The energy density wr of a layer times its relaxed cell area a1² equals Mb·((ax + ay)/2 − a1)² + (C11 − C12)·(ax − ay)²/4. -/
theorem layer_energy_in_terms_of_in_plane_periods (C11 C12 ax ay a1 Mb wr : ℝ) (hC11 : 0 < C11) (hC12 : 0 < C12) (hax : 0 < ax)
    (hay : 0 < ay) (ha1 : 0 < a1) (eMb : Mb = C11 + C12 - 2 * C12 ^ 2 / C11)
    (ewr : wr = C11 * ((ax / a1 - 1) ^ 2 + (ay / a1 - 1) ^ 2 + ((-C12) * (ax / a1 - 1 + (ay / a1 - 1)) / C11) ^ 2) / 2 + C12 * ((ax / a1 - 1) * (ay / a1 - 1) + (ay / a1 - 1) * ((-C12) * (ax / a1 - 1 + (ay / a1 - 1)) / C11) + (-C12) * (ax / a1 - 1 + (ay / a1 - 1)) / C11 * (ax / a1 - 1))) :
    a1 ^ 2 * wr = Mb * ((ax + ay) / 2 - a1) ^ 2 + (C11 - C12) * (ax - ay) ^ 2 / 4 := by
  subst ewr eMb
  field_simp
  ring

/-- The elastic energy per in-plane unit cell of three coherent layers is K3·(x − p3)² plus the term pairs/K3, which does not depend on x. Here p3 is the mean of the relaxed lattice parameters weighted by biaxial modulus times relaxed thickness. -/
theorem three_layer_energy_completed_square (x M1 M2 M3 h1 h2 h3 a1 a2 a3 K3 U3 p3 pairs : ℝ) (hx : 0 < x) (hM1 : 0 < M1)
    (hM2 : 0 < M2) (hM3 : 0 < M3) (hh1 : 0 < h1) (hh2 : 0 < h2) (hh3 : 0 < h3) (ha1 : 0 < a1)
    (ha2 : 0 < a2) (ha3 : 0 < a3) (eK3 : K3 = M1 * h1 + M2 * h2 + M3 * h3)
    (eU3 : U3 = M1 * h1 * a1 ^ 2 * (x / a1 - 1) ^ 2 + M2 * h2 * a2 ^ 2 * (x / a2 - 1) ^ 2 + M3 * h3 * a3 ^ 2 * (x / a3 - 1) ^ 2)
    (ep3 : p3 = (M1 * h1 * a1 + M2 * h2 * a2 + M3 * h3 * a3) / K3)
    (epairs : pairs = M1 * h1 * M2 * h2 * (a1 - a2) ^ 2 + M1 * h1 * M3 * h3 * (a1 - a3) ^ 2 + M2 * h2 * M3 * h3 * (a2 - a3) ^ 2) :
    U3 = K3 * (x - p3) ^ 2 + pairs / K3 := by
  subst epairs ep3 eU3 eK3
  field_simp
  ring

end ElasticEnergyAndCommonInPlane
